import Mathlib

/-!
# Water binding in open and sealed epoxy films

Water in an epoxy film is either mobile or bound in traps. The traps are far from full, so binding is proportional to the mobile water alone. Two cases are considered, both with no bound water at time zero. In the open film, exchange with the outside air holds the mobile water at its constant saturation concentration. In the sealed film, the sum of mobile and bound water is constant.

The binding rate per mobile molecule is gg, the release rate per bound molecule is bb, and tau is the time. Nopen is the concentration of bound water in the open film divided by the saturation concentration of mobile water. Nseal is the concentration of bound water in the sealed film divided by the total water concentration there.
-/

open Real

namespace WaterBindingInOpenAndSealed

/-- In the open film, the bound water Nopen = (gg/bb)·(1 − exp(−bb·tau)) satisfies the rate equation dNopen/dtau = gg − bb·Nopen, with binding at a constant rate and release proportional to the bound water. -/
theorem open_film_bound_water_satisfies_rate_equation (bb gg tau Nopen : ℝ) (hbb : 0 < bb) (hgg : 0 < gg) (htau : 0 < tau)
    (eNopen : Nopen = gg / bb * (1 - exp ((-bb) * tau))) :
    deriv (fun tau ↦ gg / bb * (1 - exp ((-bb) * tau))) tau = gg - bb * Nopen := by
  subst eNopen
  have hder : HasDerivAt (fun tau ↦ gg / bb * (1 - exp ((-bb) * tau))) _ tau :=
    (((hasDerivAt_id' _).const_mul (-bb)).exp.const_sub 1).const_mul (gg / bb)
  rw [hder.deriv]
  field_simp
  ring

/-- In the sealed film, the bound water Nseal = gg/(bb + gg)·(1 − exp(−(bb + gg)·tau)) satisfies the rate equation dNseal/dtau = gg·(1 − Nseal) − bb·Nseal, where 1 − Nseal is the mobile share of the water. -/
theorem sealed_film_bound_water_satisfies_rate_equation (bb gg tau Nseal : ℝ) (hbb : 0 < bb) (hgg : 0 < gg) (htau : 0 < tau)
    (eNseal : Nseal = gg / (bb + gg) * (1 - exp ((-(bb + gg)) * tau))) :
    deriv (fun tau ↦ gg / (bb + gg) * (1 - exp ((-(bb + gg)) * tau))) tau = gg * (1 - Nseal) - bb * Nseal := by
  subst eNseal
  have hder : HasDerivAt (fun tau ↦ gg / (bb + gg) * (1 - exp ((-(bb + gg)) * tau))) _ tau :=
    (((hasDerivAt_id' _).const_mul (-(bb + gg))).exp.const_sub 1).const_mul (gg / (bb + gg))
  rw [hder.deriv]
  field_simp
  ring

end WaterBindingInOpenAndSealed
